import Mathlib

/-!
# Surface field of a shallow negative bevel on a p-n junction

A shallow bevel thins the p layer on top of an abrupt p-n junction towards the edge. Doping is uniform and fully ionised, the depletion approximation holds, and the bevelled surface is uncharged. Each vertical column is treated by one-dimensional electrostatics. Where the p layer is depleted up to the surface, the column solution gives u, the amount by which the potential lies below that of the neutral n region; the field is +∇u.

Na and Nd are the acceptor and donor densities, rs = Na/Nd, q is the elementary charge and es the permittivity. g is the tangent of the bevel angle, x the lateral distance into the mesa from the line where bevel and junction plane meet, and g·x the remaining p thickness. z is the depth below the junction plane, with the surface at z = −g·x. xp is the p-side depletion width of the bulk junction.
-/

open Real

namespace SurfaceFieldOfAShallowNegative

/-- At the junction plane z = 0, the p-side and n-side expressions for u have the same value. -/
theorem column_potentials_agree_at_junction (q Na Nd es x g : ℝ) (hq : 0 < q) (hNa : 0 < Na) (hNd : 0 < Nd) (hes : 0 < es)
    (hx : 0 < x) (hg : 0 < g) :
    q * Na / (2 * es) * (Na / Nd * (g * x) ^ 2 - 2 * 0 * g * x - 0 ^ 2) = q * Nd / (2 * es) * (Na / Nd * g * x - 0) ^ 2 := by
  field_simp
  ring

/-- At the junction plane z = 0, the p-side and n-side expressions for u have the same derivative with respect to z, so the vertical field is the same from both sides. -/
theorem vertical_fields_agree_at_junction (q Na Nd es x g : ℝ) (hq : 0 < q) (hNa : 0 < Na) (hNd : 0 < Nd) (hes : 0 < es)
    (hx : 0 < x) (hg : 0 < g) :
    deriv (fun z ↦ q * Na / (2 * es) * (Na / Nd * (g * x) ^ 2 - 2 * z * g * x - z ^ 2)) 0 = deriv (fun z ↦ q * Nd / (2 * es) * (Na / Nd * g * x - z) ^ 2) 0 := by
  have hder1 : HasDerivAt (fun z ↦ q * Na / (2 * es) * (Na / Nd * (g * x) ^ 2 - 2 * z * g * x - z ^ 2)) _ 0 :=
    ((((((hasDerivAt_id' _).const_mul 2).mul_const g).mul_const x).const_sub (Na / Nd * (g * x) ^ 2)).fun_sub ((hasDerivAt_id' _).fun_pow 2)).const_mul (q * Na / (2 * es))
  have hder2 : HasDerivAt (fun z ↦ q * Nd / (2 * es) * (Na / Nd * g * x - z) ^ 2) _ 0 :=
    (((hasDerivAt_id' _).const_sub (Na / Nd * g * x)).fun_pow 2).const_mul (q * Nd / (2 * es))
  rw [hder1.deriv, hder2.deriv]
  grind

/-- The vertical field of the p-side column solution, its derivative with respect to z, is zero at the bevelled surface z = −g·x. -/
theorem vertical_field_zero_at_bevel_surface (q Na Nd es x g : ℝ) (hq : 0 < q) (hNa : 0 < Na) (hNd : 0 < Nd) (hes : 0 < es)
    (hx : 0 < x) (hg : 0 < g) :
    deriv (fun z ↦ q * Na / (2 * es) * (Na / Nd * (g * x) ^ 2 - 2 * z * g * x - z ^ 2)) ((-g) * x) = 0 := by
  have hder : HasDerivAt (fun z ↦ q * Na / (2 * es) * (Na / Nd * (g * x) ^ 2 - 2 * z * g * x - z ^ 2)) _ ((-g) * x) :=
    ((((((hasDerivAt_id' _).const_mul 2).mul_const g).mul_const x).const_sub (Na / Nd * (g * x) ^ 2)).fun_sub ((hasDerivAt_id' _).fun_pow 2)).const_mul (q * Na / (2 * es))
  rw [hder.deriv]
  ring

/-- At x = xp/g, where the remaining p thickness equals xp, the derivative with respect to x of the column solution's surface value of u is the bulk peak field q·Na·xp/es times g·(1 + rs). -/
theorem lateral_surface_field_at_full_depletion_limit (q Na Nd es xp g rs : ℝ) (hq : 0 < q) (hNa : 0 < Na) (hNd : 0 < Nd) (hes : 0 < es)
    (hxp : 0 < xp) (hg : 0 < g) (ers : rs = Na / Nd) :
    deriv (fun x ↦ q * Na / (2 * es) * (Na / Nd * (g * x) ^ 2 - 2 * ((-g) * x) * g * x - ((-g) * x) ^ 2)) (xp / g) = q * Na * xp / es * g * (1 + rs) := by
  subst ers
  have hder : HasDerivAt (fun x ↦ q * Na / (2 * es) * (Na / Nd * (g * x) ^ 2 - 2 * ((-g) * x) * g * x - ((-g) * x) ^ 2)) _ (xp / g) :=
    ((((((hasDerivAt_id' _).const_mul g).fun_pow 2).const_mul (Na / Nd)).fun_sub (((((hasDerivAt_id' _).const_mul (-g)).const_mul 2).mul_const g).fun_mul (hasDerivAt_id' _))).fun_sub (((hasDerivAt_id' _).const_mul (-g)).fun_pow 2)).const_mul (q * Na / (2 * es))
  rw [hder.deriv]
  field_simp
  ring

end SurfaceFieldOfAShallowNegative
